import Mathlib

/-!
# Trilinear coupling and the avalanche transition in a PbTiO₃/SrTiO₃ superlattice

A model PbTiO₃/SrTiO₃ superlattice has two octahedral rotation amplitudes q1, q2 and polarisation p in an electric field Ef. Its free energy density is assumed to be

F = aa·(q1²+q2²)/2 + bb·(q1⁴+q2⁴)/4 + cc·q1²·q2²/2 + dd·(q1²+q2²)³/6 + AA·p²/2 + gg·p·q1·q2 − Ef·p,

with aa = α(T−T₀) at temperature T, and α, bb, dd, AA, gg positive. The polarisation minimising F is pmin. At zero field, with p = pmin, |q1| = |q2| and xx = q1²+q2², F becomes

f = aa·xx/2 − ww·xx²/4 + dd·xx³/6,

where ww = (gg²/AA−bb−cc)/2 is assumed positive. At the transition temperature T_c, where aa equals a_c = 3ww²/(16dd), xx jumps from 0 to x₀ = 3ww/(4dd). Below T_c, yy = (T_c−T)/(T_c−T₀) is the reduced temperature, so aa = a_c(1−yy), and xs is the value of xx in the ordered state.
-/

open Real

namespace TrilinearCouplingAndTheAvalancheTransition

/-- At pmin = (Ef − gg·q1·q2)/AA, the derivative of F + Ef·p with respect to the polarisation p equals the field Ef. That is, F is stationary in p there at fixed rotation amplitudes. -/
theorem free_energy_stationary_in_polarisation (q1 q2 aa cc Ef bb dd AA gg pmin : ℝ) (hbb : 0 < bb) (hdd : 0 < dd) (hAA : 0 < AA)
    (hgg : 0 < gg) (epmin : pmin = (Ef - gg * q1 * q2) / AA) :
    deriv (fun p ↦ aa * (q1 ^ 2 + q2 ^ 2) / 2 + bb * (q1 ^ 4 + q2 ^ 4) / 4 + cc * q1 ^ 2 * q2 ^ 2 / 2 + dd * (q1 ^ 2 + q2 ^ 2) ^ 3 / 6 + AA * p ^ 2 / 2 + gg * p * q1 * q2 - Ef * p + Ef * p) pmin = Ef := by
  subst epmin
  have hder : HasDerivAt (fun p ↦ aa * (q1 ^ 2 + q2 ^ 2) / 2 + bb * (q1 ^ 4 + q2 ^ 4) / 4 + cc * q1 ^ 2 * q2 ^ 2 / 2 + dd * (q1 ^ 2 + q2 ^ 2) ^ 3 / 6 + AA * p ^ 2 / 2 + gg * p * q1 * q2 - Ef * p + Ef * p) _ ((Ef - gg * q1 * q2) / AA) :=
    (((((((hasDerivAt_id' _).fun_pow 2).const_mul AA).div_const 2).const_add (aa * (q1 ^ 2 + q2 ^ 2) / 2 + bb * (q1 ^ 4 + q2 ^ 4) / 4 + cc * q1 ^ 2 * q2 ^ 2 / 2 + dd * (q1 ^ 2 + q2 ^ 2) ^ 3 / 6)).fun_add ((((hasDerivAt_id' _).const_mul gg).mul_const q1).mul_const q2)).fun_sub ((hasDerivAt_id' _).const_mul Ef)).fun_add ((hasDerivAt_id' _).const_mul Ef)
  rw [hder.deriv]
  grind

/-- The zero-field free energy for rotations of equal magnitude can be written as f = (aa − a_c)·xx/2 + dd·xx·(xx − x₀)²/6, with a_c = 3ww²/(16dd) and x₀ = 3ww/(4dd). -/
theorem zero_field_free_energy_completed_square (aa dd xx ww : ℝ) (hdd : 0 < dd) (hxx : 0 < xx) (hww : 0 < ww) :
    aa * xx / 2 - ww * xx ^ 2 / 4 + dd * xx ^ 3 / 6 = (aa - 3 * ww ^ 2 / (16 * dd)) * xx / 2 + dd * xx * (xx - 3 * ww / (4 * dd)) ^ 2 / 6 := by
  field_simp
  ring

/-- For yy > 0, the total squared rotation amplitude xs = x₀·(2 + √(1 + 3yy))/3 satisfies ww·xs − dd·xs² = a_c·(1 − yy). This is the stationarity condition of f at aa = a_c·(1 − yy). -/
theorem squared_amplitude_below_transition_solves_stationarity_condition (dd ww yy xs : ℝ) (hdd : 0 < dd) (hww : 0 < ww) (hyy : 0 < yy)
    (exs : xs = 3 * ww / (4 * dd) * (2 + √(1 + 3 * yy)) / 3) :
    ww * xs - dd * xs ^ 2 = 3 * ww ^ 2 * (1 - yy) / (16 * dd) := by
  subst exs
  grind

end TrilinearCouplingAndTheAvalancheTransition
